import Mathlib

/-!
# Electrothermal turnover of a thermally activated resistor

A resistor with a single temperature T heats itself electrically in surroundings at temperature a. At fixed T it is ohmic, with resistance Res = R0·exp(th/T), where R0 is a constant prefactor and th is the activation energy divided by the Boltzmann constant. It loses the heat flow gt·(T − a), where gt is the thermal conductance. In the steady state the electrical power equals this heat flow, which gives the squared voltage V2 and the squared current I2 as functions of T. The dimensionless feedback strength is sT = th·(T − a)/T². In a circuit with a constant source voltage vs and a series load resistance rl, PL is the electrical power in the resistor.
-/

open Real

namespace ElectrothermalTurnoverOfAThermallyActivated

/-- The derivative of the squared steady-state current with respect to temperature, divided by the squared current, is 1/(T − a) + th/T². -/
theorem log_derivative_of_squared_current (T a th R0 gt I2 : ℝ) (hT : 0 < T) (ha : 0 < a) (hth : 0 < th) (hR0 : 0 < R0)
    (hgt : 0 < gt) (hne : I2 ≠ 0) (hne1 : T - a ≠ 0)
    (eI2 : I2 = gt / R0 * (T - a) * exp ((-th) / T)) :
    deriv (fun T ↦ gt / R0 * (T - a) * exp ((-th) / T)) T / I2 = 1 / (T - a) + th / T ^ 2 := by
  subst eI2
  have hder : HasDerivAt (fun T ↦ gt / R0 * (T - a) * exp ((-th) / T)) _ T :=
    (((hasDerivAt_id' _).sub_const a).const_mul (gt / R0)).fun_mul ((hasDerivAt_const _ (-th)).fun_div (hasDerivAt_id' _) (by positivity)).exp
  rw [hder.deriv]
  field_simp
  ring

/-- The derivative of the squared steady-state voltage with respect to temperature, divided by the squared voltage, is the quadratic T² − th·T + th·a over T²·(T − a). -/
theorem log_derivative_of_squared_voltage (T a th R0 gt V2 : ℝ) (hT : 0 < T) (ha : 0 < a) (hth : 0 < th) (hR0 : 0 < R0)
    (hgt : 0 < gt) (hne : V2 ≠ 0) (hne1 : T ^ 2 * (T - a) ≠ 0)
    (eV2 : V2 = R0 * gt * (T - a) * exp (th / T)) :
    deriv (fun T ↦ R0 * gt * (T - a) * exp (th / T)) T / V2 = (T ^ 2 - th * T + th * a) / (T ^ 2 * (T - a)) := by
  subst eV2
  have hder : HasDerivAt (fun T ↦ R0 * gt * (T - a) * exp (th / T)) _ T :=
    (((hasDerivAt_id' _).sub_const a).const_mul (R0 * gt)).fun_mul ((hasDerivAt_const _ th).fun_div (hasDerivAt_id' _) (by positivity)).exp
  rw [hder.deriv]
  field_simp
  ring

/-- The relative temperature derivative of the squared steady-state voltage, divided by that of the squared current, equals (1 − sT)/(1 + sT), where sT is the feedback strength. -/
theorem ratio_of_voltage_and_current_log_derivatives (T a th R0 gt I2 V2 sT : ℝ) (hT : 0 < T) (ha : 0 < a) (hth : 0 < th) (hR0 : 0 < R0)
    (hgt : 0 < gt) (hne : deriv (fun T ↦ gt / R0 * (T - a) * exp ((-th) / T)) T / I2 ≠ 0)
    (hne1 : V2 ≠ 0) (hne2 : I2 ≠ 0) (hne3 : 1 + sT ≠ 0)
    (eI2 : I2 = gt / R0 * (T - a) * exp ((-th) / T))
    (eV2 : V2 = R0 * gt * (T - a) * exp (th / T)) (esT : sT = th * (T - a) / T ^ 2) :
    deriv (fun T ↦ R0 * gt * (T - a) * exp (th / T)) T / V2 / (deriv (fun T ↦ gt / R0 * (T - a) * exp ((-th) / T)) T / I2) = (1 - sT) / (1 + sT) := by
  subst esT eV2 eI2
  have hder1 : HasDerivAt (fun T ↦ R0 * gt * (T - a) * exp (th / T)) _ T :=
    (((hasDerivAt_id' _).sub_const a).const_mul (R0 * gt)).fun_mul ((hasDerivAt_const _ th).fun_div (hasDerivAt_id' _) (by positivity)).exp
  have hder2 : HasDerivAt (fun T ↦ gt / R0 * (T - a) * exp ((-th) / T)) _ T :=
    (((hasDerivAt_id' _).sub_const a).const_mul (gt / R0)).fun_mul ((hasDerivAt_const _ (-th)).fun_div (hasDerivAt_id' _) (by positivity)).exp
  rw [hder1.deriv, hder2.deriv]
  grind

/-- The derivative of the feedback strength with respect to temperature is th·(2a − T)/T³. -/
theorem temperature_derivative_of_feedback_strength (T a th : ℝ) (hT : 0 < T) (ha : 0 < a) (hth : 0 < th) :
    deriv (fun T ↦ th * (T - a) / T ^ 2) T = th * (2 * a - T) / T ^ 3 := by
  have hder : HasDerivAt (fun T ↦ th * (T - a) / T ^ 2) _ T :=
    (((hasDerivAt_id' _).sub_const a).const_mul th).fun_div ((hasDerivAt_id' _).fun_pow 2) (by positivity)
  rw [hder.deriv]
  field_simp
  ring

/-- At twice the ambient absolute temperature, T = 2a, the feedback strength equals th/(4a). -/
theorem feedback_strength_at_twice_ambient_temperature (a th : ℝ) (ha : 0 < a) (hth : 0 < th) :
    th * (2 * a - a) / (2 * a) ^ 2 = th / (4 * a) := by
  field_simp
  ring

/-- At constant source voltage and load resistance, the derivative of the power in the resistor with respect to its temperature, divided by that power, is (th/T²)·(Res − rl)/(Res + rl). -/
theorem log_derivative_of_power_with_series_load (T th R0 vs rl Res PL : ℝ) (hT : 0 < T) (hth : 0 < th) (hR0 : 0 < R0) (hvs : 0 < vs)
    (hrl : 0 < rl) (eRes : Res = R0 * exp (th / T))
    (ePL : PL = vs ^ 2 * Res / (Res + rl) ^ 2) :
    deriv (fun T ↦ vs ^ 2 * (R0 * exp (th / T)) / (R0 * exp (th / T) + rl) ^ 2) T / PL = th / T ^ 2 * (Res - rl) / (Res + rl) := by
  subst ePL eRes
  have hder : HasDerivAt (fun T ↦ vs ^ 2 * (R0 * exp (th / T)) / (R0 * exp (th / T) + rl) ^ 2) _ T :=
    ((((hasDerivAt_const _ th).fun_div (hasDerivAt_id' _) (by positivity)).exp.const_mul R0).const_mul (vs ^ 2)).fun_div (((((hasDerivAt_const _ th).fun_div (hasDerivAt_id' _) (by positivity)).exp.const_mul R0).add_const rl).fun_pow 2) (by positivity)
  rw [hder.deriv]
  field_simp
  ring

end ElectrothermalTurnoverOfAThermallyActivated
